import Mathlib

/-!
# Self-limited etching: surface conversion and damping of dose variations

In each cycle of a self-limited etch, radicals convert an initially unmodified surface, and the removal step strips exactly the converted material. A radical that meets an open site converts it with constant probability; one that meets a converted site has no effect. Every converted site carries the same amount of removable material.

The time since the start of the modification step is t. The conversion rate per open site is a + b·t, with a its initial value and b its constant increase per unit time.

For a pulse of any shape, x is the time integral of the conversion rate per open site, which is proportional to the radical dose. The converted fraction is then 1 − exp(−x), and the etch per cycle is proportional to it. A small relative variation of the dose, multiplied by the damping factor x/(exp(x) − 1), gives the relative variation of the etch per cycle.
-/

open Real

namespace SelfLimitedEtchingSurfaceConversionAnd

/-- When the conversion rate per open site rises linearly in time, the converted fraction 1 − exp(−a·t − b·t²/2) grows at the rate a + b·t times the fraction of sites still open. -/
theorem deriv_converted_fraction_of_linear_rate (t a b : ℝ) (ht : 0 < t) (ha : 0 < a) (hb : 0 < b) :
    deriv (fun t ↦ 1 - exp ((-a) * t - b * t ^ 2 / 2)) t = (a + b * t) * exp ((-a) * t - b * t ^ 2 / 2) := by
  have hder : HasDerivAt (fun t ↦ 1 - exp ((-a) * t - b * t ^ 2 / 2)) _ t :=
    (((hasDerivAt_id' _).const_mul (-a)).fun_sub ((((hasDerivAt_id' _).fun_pow 2).const_mul b).div_const 2)).exp.const_sub 1
  rw [hder.deriv]
  ring

/-- Replacing the damping factor x/(exp(x) − 1) by x·exp(−x) underestimates it by the fraction exp(−x) of its value. -/
theorem relative_error_of_large_dose_damping (x : ℝ) (hx : 0 < x) :
    1 - x * exp (-x) * (exp x - 1) / x = exp (-x) := by
  simp only [Real.exp_add, Real.exp_sub, Real.exp_neg]
  field_simp
  ring

/-- The derivative of the damping factor x/(exp(x) − 1) with respect to x is (exp(x)·(1 − x) − 1)/(exp(x) − 1)². -/
theorem deriv_damping_factor (x : ℝ) (hx : 0 < x) (hne : exp x - 1 ≠ 0) (hne1 : (exp x - 1) ^ 2 ≠ 0) :
    deriv (fun x ↦ x / (exp x - 1)) x = (exp x * (1 - x) - 1) / (exp x - 1) ^ 2 := by
  have hder : HasDerivAt (fun x ↦ x / (exp x - 1)) _ x :=
    (hasDerivAt_id' _).fun_div ((hasDerivAt_id' _).exp.sub_const 1) hne
  rw [hder.deriv]
  ring

end SelfLimitedEtchingSurfaceConversionAnd
